import Mathlib

/-!
# Stationary point of a two-factor quadratic response surface

A response, such as the stress of a deposited oxide film, is modelled in two real coded factors x₁, x₂ (such as RF power and temperature) by

y = a0 + a1·x₁ + a2·x₂ + a11·x₁² + a22·x₂² + a12·x₁·x₂.

Here a0 is the constant term, a1 and a2 are the linear coefficients, a11 and a22 the coefficients of the squares, and a12 is the full coefficient of x₁·x₂. The quadratic part has the symmetric matrix B with diagonal entries a11, a22 and off-diagonal entries a12/2. Ds = 4·a11·a22 − a12² is four times its determinant. For Ds ≠ 0, the stationary point has coordinates p1 = (a12·a2 − 2·a22·a1)/Ds and p2 = (a12·a1 − 2·a11·a2)/Ds, and fstat denotes a0 + (a12·a1·a2 − a22·a1² − a11·a2²)/Ds. These formulas are taken as hypotheses. u1 and u2 are displacements of x₁ and x₂ from the stationary point.
-/

open Real

namespace StationaryPointOfATwoFactor

/-- For Ds ≠ 0, the response at the stationary point (p1, p2) equals the closed-form value fstat. -/
theorem response_at_stationary_point (a0 a1 a2 a11 a22 a12 Ds fstat p1 p2 : ℝ) (hne : Ds ≠ 0)
    (eDs : Ds = 4 * a11 * a22 - a12 ^ 2)
    (efstat : fstat = a0 + (a12 * a1 * a2 - a22 * a1 ^ 2 - a11 * a2 ^ 2) / Ds)
    (ep1 : p1 = (a12 * a2 - 2 * a22 * a1) / Ds) (ep2 : p2 = (a12 * a1 - 2 * a11 * a2) / Ds) :
    a0 + a1 * p1 + a2 * p2 + a11 * p1 ^ 2 + a22 * p2 ^ 2 + a12 * p1 * p2 = fstat := by
  subst ep2 ep1 efstat eDs
  grind

/-- For Ds ≠ 0, the stationary value fstat equals the constant term plus half the linear part of the model evaluated at (p1, p2). -/
theorem stationary_value_eq_constant_add_half_linear_part (a0 a1 a2 a11 a22 a12 Ds fstat p1 p2 : ℝ) (hne : Ds ≠ 0)
    (eDs : Ds = 4 * a11 * a22 - a12 ^ 2)
    (efstat : fstat = a0 + (a12 * a1 * a2 - a22 * a1 ^ 2 - a11 * a2 ^ 2) / Ds)
    (ep1 : p1 = (a12 * a2 - 2 * a22 * a1) / Ds) (ep2 : p2 = (a12 * a1 - 2 * a11 * a2) / Ds) :
    fstat = a0 + (a1 * p1 + a2 * p2) / 2 := by
  subst ep2 ep1 efstat eDs
  ring

/-- For Ds ≠ 0, the response at a displacement (u1, u2) from the stationary point equals fstat plus the quadratic form a11·u1² + a22·u2² + a12·u1·u2, with no terms linear in the displacement. -/
theorem response_about_stationary_point_has_no_linear_terms (a0 a1 a2 a11 a22 a12 u1 u2 Ds fstat p1 p2 : ℝ) (hne : Ds ≠ 0)
    (eDs : Ds = 4 * a11 * a22 - a12 ^ 2)
    (efstat : fstat = a0 + (a12 * a1 * a2 - a22 * a1 ^ 2 - a11 * a2 ^ 2) / Ds)
    (ep1 : p1 = (a12 * a2 - 2 * a22 * a1) / Ds) (ep2 : p2 = (a12 * a1 - 2 * a11 * a2) / Ds) :
    a0 + a1 * (p1 + u1) + a2 * (p2 + u2) + a11 * (p1 + u1) ^ 2 + a22 * (p2 + u2) ^ 2 + a12 * (p1 + u1) * (p2 + u2) = fstat + a11 * u1 ^ 2 + a22 * u2 ^ 2 + a12 * u1 * u2 := by
  subst ep2 ep1 efstat eDs
  grind

/-- With m = (a11 + a22)/2 and r² = ((a11 − a22)/2)² + a12²/4, the expressions for the mean and the squared half-difference of the eigenvalues of B, the difference m² − r² equals Ds/4. -/
theorem mean_sq_sub_half_gap_sq_eq_determinant (a11 a22 a12 Ds : ℝ) (eDs : Ds = 4 * a11 * a22 - a12 ^ 2) :
    ((a11 + a22) / 2) ^ 2 - (((a11 - a22) / 2) ^ 2 + a12 ^ 2 / 4) = Ds / 4 := by
  subst eDs
  ring

end StationaryPointOfATwoFactor
